import Mathlib

/-!
# Electron trapping in an Al₂O₃ film on GaAs: two calculus steps of the logarithmic ageing law

Electrons tunnel from n-type GaAs into uniformly distributed traps of density Nₜ in an Al₂O₃ film. The traps start empty, hold one electron each and do not re-emit. A trap at depth x captures at the rate r(t)·exp(−2κx), with fixed decay constant κ; r falls as trapped charge bends the GaAs bands.

In the theorems, w = 2κx is the scaled depth and ss is the accumulated rate, the integral of r from time 0 to t. The trap occupation is f = 1 − exp(−ss·exp(−w)).

The variable yy is the number of trapped electrons per area in units of Nₜ/(2κ). For large ss, with the filling front well inside the film, yy ≈ ln ss + γ, where γ is Euler's constant. With yy as integration variable, the first-order band-bending correction to the elapsed time has an integrand proportional to yy·exp(yy).
-/

open Real

namespace ElectronTrappingInAnAlO

/-- For positive scaled depth w and accumulated rate ss, the derivative of the occupation f = 1 − exp(−ss·exp(−w)) with respect to ss equals the tunnelling factor exp(−w) times the empty fraction exp(−ss·exp(−w)). -/
theorem occupation_derivative_wrt_accumulated_rate (w ss : ℝ) (hw : 0 < w) (hss : 0 < ss) :
    deriv (fun ss ↦ 1 - exp ((-ss) * exp (-w))) ss = exp (-w) * exp ((-ss) * exp (-w)) := by
  have hder : HasDerivAt (fun ss ↦ 1 - exp ((-ss) * exp (-w))) _ ss :=
    ((hasDerivAt_id' _).fun_neg.mul_const (exp (-w))).exp.const_sub 1
  rw [hder.deriv]
  ring

/-- For positive scaled trapped charge yy, the derivative of exp(yy)·(yy − 1) with respect to yy is yy·exp(yy). -/
theorem antiderivative_of_charge_times_exp_charge (yy : ℝ) (hyy : 0 < yy) :
    deriv (fun yy ↦ exp yy * (yy - 1)) yy = yy * exp yy := by
  have hder : HasDerivAt (fun yy ↦ exp yy * (yy - 1)) _ yy :=
    (hasDerivAt_id' _).exp.fun_mul ((hasDerivAt_id' _).sub_const 1)
  rw [hder.deriv]
  ring

end ElectronTrappingInAnAlO
